import Mathlib

/-!
# Transmission-line model of a metal contact on a thin semiconductor layer

A steady total current J passes from a thin ohmic semiconductor layer into an equipotential metal contact of length dd. Both have width w. The sheet resistance Rk under the metal and the contact resistivity ρc are uniform; lam = √(ρc/Rk) is the transfer length, and u = dd/lam. Position x runs from the contact's inner edge (0) to its outer end (dd), beyond which no current flows. The transmission-line model gives the layer current i(x) = J·sinh((dd−x)/lam)/sinh u and the layer-to-metal voltage v(x) = J·Rk·lam·cosh((dd−x)/lam)/(w·sinh u).

Alternatively, one minimises the power P dissipated in the contact over trial currents J·(1−x/dd) plus a sine series. Here a is the coefficient of sin(nπx/dd), and n is the mode number (any positive real in the theorems). Each mode contributes 2Ja/(nπ) + (u²+n²π²)a²/(2u²) to w·P/(Rk·dd).
-/

open Real

namespace TransmissionLineModelOfAMetal

/-- For x > 0, the profiles v and i satisfy the first transmission-line equation, dv/dx = −(Rk/w)·i. -/
theorem voltage_profile_obeys_ohms_law_along_layer (x dd lam Rk w J : ℝ) (hx : 0 < x) (hdd : 0 < dd) (hlam : 0 < lam) (hRk : 0 < Rk)
    (hw : 0 < w) (hJ : 0 < J) :
    deriv (fun x ↦ J * Rk * lam * cosh ((dd - x) / lam) / (w * sinh (dd / lam))) x = (-(Rk / w)) * J * sinh ((dd - x) / lam) / sinh (dd / lam) := by
  have hder : HasDerivAt (fun x ↦ J * Rk * lam * cosh ((dd - x) / lam) / (w * sinh (dd / lam))) _ x :=
    ((((hasDerivAt_id' _).const_sub dd).div_const lam).cosh.const_mul (J * Rk * lam)).div_const (w * sinh (dd / lam))
  rw [hder.deriv]
  field_simp

/-- For x > 0, the profiles i and v satisfy the second transmission-line equation, di/dx = −(w/ρc)·v, with ρc = Rk·lam². -/
theorem current_profile_obeys_charge_conservation (x dd lam Rk w J : ℝ) (hx : 0 < x) (hdd : 0 < dd) (hlam : 0 < lam) (hRk : 0 < Rk)
    (hw : 0 < w) (hJ : 0 < J) :
    deriv (fun x ↦ J * sinh ((dd - x) / lam) / sinh (dd / lam)) x = (-(w / (Rk * lam ^ 2))) * J * Rk * lam * cosh ((dd - x) / lam) / (w * sinh (dd / lam)) := by
  have hder : HasDerivAt (fun x ↦ J * sinh ((dd - x) / lam) / sinh (dd / lam)) _ x :=
    ((((hasDerivAt_id' _).const_sub dd).div_const lam).sinh.const_mul J).div_const (sinh (dd / lam))
  rw [hder.deriv]
  field_simp

/-- The contact resistance, written as −ρc/w times the derivative of i/J with respect to x at the inner edge, equals (Rk·lam/w)·coth u. -/
theorem contact_resistance_from_current_slope_at_inner_edge (dd lam Rk w : ℝ) (hdd : 0 < dd) (hlam : 0 < lam) (hRk : 0 < Rk) (hw : 0 < w) :
    (-(Rk * lam ^ 2 / w)) * deriv (fun x ↦ sinh ((dd - x) / lam) / sinh (dd / lam)) 0 = Rk * lam / (w * tanh (dd / lam)) := by
  have hder : HasDerivAt (fun x ↦ sinh ((dd - x) / lam) / sinh (dd / lam)) _ 0 :=
    (((hasDerivAt_id' _).const_sub dd).div_const lam).sinh.div_const (sinh (dd / lam))
  rw [hder.deriv]
  simp only [Real.sinh_eq, Real.cosh_eq, Real.tanh_eq_sinh_div_cosh]
  field_simp
  ring

/-- The ratio of the interface current density at the inner edge to its mean J/(w·dd), written as −dd times the derivative of i/J with respect to x at x = 0, equals u·coth u. -/
theorem inner_edge_current_density_over_mean_eq_u_coth_u (dd lam : ℝ) (hdd : 0 < dd) (hlam : 0 < lam) :
    (-dd) * deriv (fun x ↦ sinh ((dd - x) / lam) / sinh (dd / lam)) 0 = dd / lam / tanh (dd / lam) := by
  have hder : HasDerivAt (fun x ↦ sinh ((dd - x) / lam) / sinh (dd / lam)) _ 0 :=
    (((hasDerivAt_id' _).const_sub dd).div_const lam).sinh.div_const (sinh (dd / lam))
  rw [hder.deriv]
  simp only [Real.sinh_eq, Real.cosh_eq, Real.tanh_eq_sinh_div_cosh]
  field_simp
  ring

/-- The contribution of one sine mode to the scaled power equals (u²+n²π²)/(2u²) times (a − ā)², minus the remainder 2J²u²/(n²π²(u²+n²π²)), where ā = −2Ju²/(nπ(u²+n²π²)). -/
theorem mode_dissipation_completed_square (u J a n : ℝ) (hu : 0 < u) (hJ : 0 < J) (hn : 0 < n) :
    2 * J * a / (n * π) + (u ^ 2 + n ^ 2 * π ^ 2) * a ^ 2 / (2 * u ^ 2) = (u ^ 2 + n ^ 2 * π ^ 2) / (2 * u ^ 2) * (a + 2 * J * u ^ 2 / (n * π * (u ^ 2 + n ^ 2 * π ^ 2))) ^ 2 - 2 * J ^ 2 * u ^ 2 / (n ^ 2 * π ^ 2 * (u ^ 2 + n ^ 2 * π ^ 2)) := by
  field_simp
  ring

/-- The remainder from completing the square, divided by J², splits into the partial fractions 2/(n²π²) − 2/(u²+n²π²). -/
theorem mode_remainder_partial_fractions (u n : ℝ) (hu : 0 < u) (hn : 0 < n) :
    2 * u ^ 2 / (n ^ 2 * π ^ 2 * (u ^ 2 + n ^ 2 * π ^ 2)) = 2 / (n ^ 2 * π ^ 2) - 2 / (u ^ 2 + n ^ 2 * π ^ 2) := by
  field_simp
  ring

end TransmissionLineModelOfAMetal
